import Mathlib

/-!
# Algebra for the index-gap moments of a buffer chain with distance-dependent delay correlation

A clock-tree branch is a straight, evenly spaced chain of buffers with additive delays of equal mean and spread. The spatial part of their variation has a correlation that decays exponentially with distance. Expanding the variance of the path delay in pitch over correlation length brings in the mean and mean square of the index gap k = |i − j| over all pairs of buffers.

The symbol m is the number of buffers, treated in the theorems as a positive real number. Each gap k = 1, …, m − 1 occurs 2(m − k) times, so the moments require Σ(m − k)k and Σ(m − k)k². The standard power sums over this range are taken as given: Σk = m(m − 1)/2, Σk² = m(m − 1)(2m − 1)/6 and Σk³ = m²(m − 1)²/4. The theorems simplify the resulting polynomials.
-/

open Real

namespace AlgebraForTheIndexGapMoments

/-- The expression m²(m − 1)/2 − m(m − 1)(2m − 1)/6, which is m·Σk − Σk² with the power sums inserted, equals m(m² − 1)/6. -/
theorem weighted_gap_sum_polynomial_simplifies (m : ℝ) (hm : 0 < m) :
    m ^ 2 * (m - 1) / 2 - m * (m - 1) * (2 * m - 1) / 6 = m * (m ^ 2 - 1) / 6 := by
  ring

/-- The expression m²(m − 1)(2m − 1)/6 − m²(m − 1)²/4, which is m·Σk² − Σk³ with the power sums inserted, equals m²(m² − 1)/12. -/
theorem weighted_squared_gap_sum_polynomial_simplifies (m : ℝ) (hm : 0 < m) :
    m ^ 2 * (m - 1) * (2 * m - 1) / 6 - m ^ 2 * (m - 1) ^ 2 / 4 = m ^ 2 * (m ^ 2 - 1) / 12 := by
  ring

end AlgebraForTheIndexGapMoments
